import Mathlib

/-!
# Oxide field of a floating gate facing a depleted drain

An EEPROM floating gate stores electrons, with all terminals grounded. Its tunnel window faces an n⁺ drain, treated in the depletion approximation (uniform, fully ionised donor density N, no inversion). Flat-band voltage and oxide charge are zero, and the window field is uniform. All charges, voltages and fields are magnitudes.

Here ee is the oxide field in the window, dd the oxide thickness, cw the window's oxide capacitance and cr the gate's constant remaining capacitance. The voltage drop in the drain is gam·ee², where gam = ε_ox²/(2qε_sN), with elementary charge q and oxide and drain permittivities ε_ox and ε_s. The gate voltage thus has magnitude dd·ee + gam·ee².

The field ff is the magnitude of the stored charge divided by (cr + cw)·dd. The coefficient gg = cr/(cr + cw)·gam/dd measures the depletion correction; a metallic drain corresponds to gg = 0.
-/

open Real

namespace OxideFieldOfAFloatingGate

/-- The magnitude of the stored charge, cr·(dd·ee + gam·ee²) + cw·dd·ee, divided by (cr + cw)·dd, equals the oxide field magnitude ee plus the quadratic term cr/(cr + cw)·gam/dd·ee². -/
theorem normalised_charge_eq_oxide_field_add_quadratic_term (ee cr cw dd gam : ℝ) (hee : 0 < ee) (hcr : 0 < cr) (hcw : 0 < cw) (hdd : 0 < dd)
    (hgam : 0 < gam) :
    (cr * (dd * ee + gam * ee ^ 2) + cw * dd * ee) / ((cr + cw) * dd) = ee + cr / (cr + cw) * gam / dd * ee ^ 2 := by
  field_simp
  ring

/-- At fixed ff > 0, the expression (1 + √(1 + 4·gg·ff))/(2·ff) has derivative 1 with respect to gg at gg = 0, whatever the value of ff. For gg ≥ 0, this expression is the reciprocal of the oxide field magnitude ee, the positive root of ff = ee + gg·ee². -/
theorem inverse_oxide_field_deriv_at_zero_depletion_eq_one (ff : ℝ) (hff : 0 < ff) :
    deriv (fun gg ↦ (1 + √(1 + 4 * gg * ff)) / (2 * ff)) 0 = 1 := by
  have hder : HasDerivAt (fun gg ↦ (1 + √(1 + 4 * gg * ff)) / (2 * ff)) _ 0 :=
    ((((((hasDerivAt_id' _).const_mul 4).mul_const ff).const_add 1).sqrt (by positivity)).const_add 1).div_const (2 * ff)
  rw [hder.deriv]
  grind

end OxideFieldOfAFloatingGate
